import Mathlib

/-!
# Copy-number statistics in the resampling of diffusion Monte Carlo walkers

In diffusion Monte Carlo, N walkers with weight shares pᵢ are resampled. Intervals of length Npᵢ are laid end to end on [0, N), and each walker gets one copy per point in its interval. The points are either N independent uniform draws (multinomial resampling) or a comb of unit spacing with one uniform random offset.

For multinomial resampling of two walkers, x is the weight imbalance, with p₁ = (1 + x)/2 and p₂ = (1 − x)/2. The copy numbers (2,0), (1,1) and (0,2) have probabilities (1 + x)²/4, (1 − x²)/2 and (1 − x)²/4.

For the comb, x is the fractional part of Npᵢ. Walker i gets ⌊Npᵢ⌋ copies plus one more with probability x, so its copy number has variance x(1 − x).

These probabilities and this variance are taken as premises.
-/

open Real

namespace CopyNumberStatisticsInTheResampling

/-- For two walkers with weight imbalance x > 0, the multinomial probabilities (1 + x)²/4, (1 − x²)/2 and (1 − x)²/4 of the copy numbers (2,0), (1,1) and (0,2) add up to 1. -/
theorem two_walker_multinomial_probabilities_sum_to_one (x : ℝ) (hx : 0 < x) :
    (1 + x) ^ 2 / 4 + (1 - x ^ 2) / 2 + (1 - x) ^ 2 / 4 = 1 := by
  ring

/-- When Npᵢ has fractional part x > 0, the comb's copy-number variance x(1 − x) equals 1/4 minus the square of x − 1/2. -/
theorem comb_variance_eq_quarter_minus_square (x : ℝ) (hx : 0 < x) :
    x * (1 - x) = 1 / 4 - (x - 1 / 2) ^ 2 := by
  ring

end CopyNumberStatisticsInTheResampling
